import Mathlib

/-!
# Quality factor of a gyrator-C active inductor

A gyrator-C active inductor is modelled as a linear circuit with positive, frequency-independent parameters and no port capacitance. Transconductance ga senses the port voltage and feeds an inner node, grounded through capacitance Cs and conductance p in parallel. Transconductance gb senses that node and draws current from the port, which is shunted by conductance q.

The following expressions are taken as given. With Gs = ga·gb, the port admittance at Laplace variable s is Y = q+Gs/(p+s·Cs). At angular frequency ω, with x = ω·Cs, the quality factor −Im(Y)/Re(Y) is Qs = Gs·x/(q·x²+Bs), where Bs = p(Gs+p·q). The equivalent network is q shunting a series branch of resistance Rss = p/Gs and inductive reactance XLs = x/Gs. Both a and Aloop denote the zero-frequency loop gain magnitude Gs/(p·q), and Qa = a/(2√(1+a)) is the maximum of Qs over frequency.
-/

open Real

namespace QualityFactorOfAGyratorC

/-- The quality factor of the equivalent network, XLs/(Rss + q(Rss² + XLs²)), equals the quality factor Qs of the port. -/
theorem equivalent_network_quality_factor_eq_port_quality_factor (ga gb p q x Gs Bs Qs Rss XLs : ℝ) (hga : 0 < ga) (hgb : 0 < gb) (hp : 0 < p)
    (hq : 0 < q) (hx : 0 < x) (eGs : Gs = ga * gb) (eBs : Bs = p * (Gs + p * q))
    (eQs : Qs = Gs * x / (q * x ^ 2 + Bs)) (eRss : Rss = p / Gs) (eXLs : XLs = x / Gs) :
    XLs / (Rss + q * (Rss ^ 2 + XLs ^ 2)) = Qs := by
  subst eXLs eRss eQs eBs eGs
  field_simp
  ring

/-- The logarithmic derivative of the peak quality factor with respect to the loop gain, (a/Qa)·dQa/da, equals (a + 2)/(2(a + 1)). -/
theorem log_derivative_of_peak_quality_factor_in_loop_gain (a Qa : ℝ) (ha : 0 < a) (eQa : Qa = a / (2 * √(1 + a))) :
    a * deriv (fun a ↦ a / (2 * √(1 + a))) a / Qa = (a + 2) / (2 * (a + 1)) := by
  subst eQa
  have hder : HasDerivAt (fun a ↦ a / (2 * √(1 + a))) _ a :=
    (hasDerivAt_id' _).fun_div ((((hasDerivAt_id' _).const_add 1).sqrt (by positivity)).const_mul 2) (by positivity)
  rw [hder.deriv]
  field_simp
  rw [Real.sq_sqrt (by positivity)]
  ring

/-- The reciprocal of the quality factor is the sum of the series loss term Rss/XLs, the parallel loss term q·XLs and the mixed term q·Rss²/XLs. -/
theorem inverse_quality_factor_eq_three_loss_terms (ga gb p q x Gs Bs Qs Rss XLs : ℝ) (hga : 0 < ga) (hgb : 0 < gb) (hp : 0 < p)
    (hq : 0 < q) (hx : 0 < x) (eGs : Gs = ga * gb) (eBs : Bs = p * (Gs + p * q))
    (eQs : Qs = Gs * x / (q * x ^ 2 + Bs)) (eRss : Rss = p / Gs) (eXLs : XLs = x / Gs) :
    1 / Qs = Rss / XLs + q * XLs + q * Rss ^ 2 / XLs := by
  subst eXLs eRss eQs eBs eGs
  field_simp
  ring

/-- For real positive s, the port impedance, the reciprocal of the admittance, equals (p + s·Cs)/(Gs + p·q + s·Cs·q). -/
theorem port_impedance_as_ratio_of_linear_terms (ga gb p q Cs s Gs : ℝ) (hga : 0 < ga) (hgb : 0 < gb) (hp : 0 < p) (hq : 0 < q)
    (hCs : 0 < Cs) (hs : 0 < s) (eGs : Gs = ga * gb) :
    1 / (q + Gs / (p + s * Cs)) = (p + s * Cs) / (Gs + p * q + s * Cs * q) := by
  subst eGs
  field_simp
  ring

/-- The denominator ga·gb + p·q + s·Cs·q of the port impedance vanishes at s = −(1 + Aloop)·p/Cs. -/
theorem impedance_denominator_vanishes_at_pole (ga gb p q Cs Gs Aloop : ℝ) (hga : 0 < ga) (hgb : 0 < gb) (hp : 0 < p) (hq : 0 < q)
    (hCs : 0 < Cs) (eGs : Gs = ga * gb) (eAloop : Aloop = Gs / (p * q)) :
    ga * gb + p * q + (-(1 + Aloop)) * p / Cs * Cs * q = 0 := by
  subst eAloop eGs
  field_simp
  ring

/-- The reciprocal of the quality factor is the inner node's loss term p/x plus the term q(p² + x²)/(Gs·x), which is proportional to the port conductance q. -/
theorem inverse_quality_factor_eq_inner_loss_plus_port_loss (ga gb p q x Gs Bs Qs : ℝ) (hga : 0 < ga) (hgb : 0 < gb) (hp : 0 < p) (hq : 0 < q)
    (hx : 0 < x) (eGs : Gs = ga * gb) (eBs : Bs = p * (Gs + p * q))
    (eQs : Qs = Gs * x / (q * x ^ 2 + Bs)) :
    1 / Qs = p / x + q * (p ^ 2 + x ^ 2) / (Gs * x) := by
  subst eQs eBs eGs
  field_simp
  ring

/-- For positive loop gain a, the quantity √(1 + a) equals 2(1 + 1/a) times the peak quality factor Qa. -/
theorem sqrt_one_add_loop_gain_eq_multiple_of_peak_quality_factor (a Qa : ℝ) (ha : 0 < a) (eQa : Qa = a / (2 * √(1 + a))) :
    √(1 + a) = 2 * (1 + 1 / a) * Qa := by
  subst eQa
  field_simp
  rw [Real.sq_sqrt (by positivity)]
  ring

end QualityFactorOfAGyratorC
